import Mathlib

/-!
# Reflection and van der Waals attraction at a metal surface

A molecule is far above a flat metal surface, in vacuum and without retardation. Heights h are measured from a reference plane: z is the height of the molecule's centre, D that of the sharp plane where the metal reflects potentials. The van der Waals energy is taken as proportional to −1/(z − D)³.

A potential exp(q h), with wave number q along the surface, arrives from above. For a boundary at h = 0, the total potential is exp(q h) − g exp(−q h) outside and (1 − g) exp(q h) inside, with the reflection factor g = (ep − 1)/(ep + 1). Here ep is the metal's relative permittivity at the imaginary frequency iu. Moving the boundary from 0 to D multiplies g by exp(2 q D). For a free-electron metal, ep = 1 + P²/u², where P is the bulk plasma frequency.
-/

open Real

namespace ReflectionAndVanDerWaalsAttraction

/-- With g = (ep − 1)/(ep + 1), the relative permittivity times the slope of the potential at h = 0 is the same just outside and just inside the metal. Both sides are written after division by q. -/
theorem normal_displacement_matches_at_metal_surface (ep : ℝ) (hep : 0 < ep) :
    1 + (ep - 1) / (ep + 1) = ep * (1 - (ep - 1) / (ep + 1)) := by
  field_simp
  ring

/-- The factor exp(2 q D), by which a shift of the boundary from 0 to D > 0 multiplies the reflection factor, has the derivative 2 D with respect to q at q = 0. -/
theorem slope_of_boundary_shift_factor_at_zero_wave_number (D : ℝ) (hD : 0 < D) :
    deriv (fun q ↦ exp (2 * q * D)) 0 = 2 * D := by
  have hder : HasDerivAt (fun q ↦ exp (2 * q * D)) _ 0 :=
    (((hasDerivAt_id' _).const_mul 2).mul_const D).exp
  rw [hder.deriv]
  norm_num

/-- The derivative of the distance factor 1/(z − D)³ with respect to the height D of the reflecting plane is 3/z⁴ at D = 0. -/
theorem deriv_of_inverse_cube_distance_by_plane_height (z : ℝ) (hz : 0 < z) (hne : (z - 0) ^ 3 ≠ 0) :
    deriv (fun D ↦ 1 / (z - D) ^ 3) 0 = 3 / z ^ 4 := by
  have hder : HasDerivAt (fun D ↦ 1 / (z - D) ^ 3) _ 0 :=
    (hasDerivAt_const _ 1).fun_div (((hasDerivAt_id' _).const_sub z).fun_pow 3) (by positivity)
  rw [hder.deriv]
  grind

/-- For ep = 1 + P²/u², the reflection factor (ep − 1)/(ep + 1) equals (P²/2)/(P²/2 + u²). -/
theorem reflection_factor_of_free_electron_metal (u P : ℝ) (hu : 0 < u) (hP : 0 < P) :
    (1 + P ^ 2 / u ^ 2 - 1) / (1 + P ^ 2 / u ^ 2 + 1) = P ^ 2 / 2 / (P ^ 2 / 2 + u ^ 2) := by
  field_simp
  ring

end ReflectionAndVanDerWaalsAttraction
